import Mathlib

/-!
# Fin height and pitch law for the gate-to-source-wall capacitance

A gate wraps fins of height Hs, width Ws and pitch Ps, rises hs above them (cap height), and faces the source wall across a spacer of thickness ss and permittivity es. Spacer and fins are charge-free dielectrics.

In a two-site network, the spacer site (potential p1) joins the wall (potential vS) and gate (vG) by capacitance aa each. The fin site (p2) joins the wall and channel face (vK) by capacitance bb each. Capacitance kk links the sites.

The gate-to-wall capacitance of one fin per effective width 2Hs+Ws is taken as given: cs = es·(Ps·(Hs+hs)−Hs·Ws)/(ss·(2Hs+Ws)). Its tall-fin limit is cis = es·(Ps−Ws)/(2ss). The cap strip above the fins has capacitance czs = es·Ps·hs/(ss·Ws) per fin-top width. The threshold cap height is hst = Ws·(Ps−Ws)/(2Ps), dl is a chosen relative excess cs/cis−1, and ec is a separate cap-strip permittivity.
-/

open Real

namespace FinHeightAndPitchLawFor

/-- The derivative of the energy stored in the five network capacitors with respect to the spacer potential p1 is (2aa + kk)·p1 − kk·p2 − aa·(vS + vG), the net charge on the spacer site. -/
theorem network_energy_deriv_spacer_potential (aa bb kk vS vG vK p1 p2 : ℝ) (haa : 0 < aa) (hbb : 0 < bb) (hkk : 0 < kk) :
    deriv (fun p1 ↦ (aa * (p1 - vS) ^ 2 + aa * (p1 - vG) ^ 2 + bb * (p2 - vS) ^ 2 + bb * (p2 - vK) ^ 2 + kk * (p1 - p2) ^ 2) / 2) p1 = (2 * aa + kk) * p1 - kk * p2 - aa * (vS + vG) := by
  have hder : HasDerivAt (fun p1 ↦ (aa * (p1 - vS) ^ 2 + aa * (p1 - vG) ^ 2 + bb * (p2 - vS) ^ 2 + bb * (p2 - vK) ^ 2 + kk * (p1 - p2) ^ 2) / 2) _ p1 :=
    ((((((((hasDerivAt_id' _).sub_const vS).fun_pow 2).const_mul aa).fun_add ((((hasDerivAt_id' _).sub_const vG).fun_pow 2).const_mul aa)).add_const (bb * (p2 - vS) ^ 2)).add_const (bb * (p2 - vK) ^ 2)).fun_add ((((hasDerivAt_id' _).sub_const p2).fun_pow 2).const_mul kk)).div_const 2
  rw [hder.deriv]
  ring

/-- The derivative of the energy stored in the five network capacitors with respect to the fin potential p2 is −kk·p1 + (2bb + kk)·p2 − bb·(vS + vK), the net charge on the fin site. -/
theorem network_energy_deriv_fin_potential (aa bb kk vS vG vK p1 p2 : ℝ) (haa : 0 < aa) (hbb : 0 < bb) (hkk : 0 < kk) :
    deriv (fun p2 ↦ (aa * (p1 - vS) ^ 2 + aa * (p1 - vG) ^ 2 + bb * (p2 - vS) ^ 2 + bb * (p2 - vK) ^ 2 + kk * (p1 - p2) ^ 2) / 2) p2 = (-kk) * p1 + (2 * bb + kk) * p2 - bb * (vS + vK) := by
  have hder : HasDerivAt (fun p2 ↦ (aa * (p1 - vS) ^ 2 + aa * (p1 - vG) ^ 2 + bb * (p2 - vS) ^ 2 + bb * (p2 - vK) ^ 2 + kk * (p1 - p2) ^ 2) / 2) _ p2 :=
    (((((((hasDerivAt_id' _).sub_const vS).fun_pow 2).const_mul bb).const_add (aa * (p1 - vS) ^ 2 + aa * (p1 - vG) ^ 2)).fun_add ((((hasDerivAt_id' _).sub_const vK).fun_pow 2).const_mul bb)).fun_add ((((hasDerivAt_id' _).const_sub p1).fun_pow 2).const_mul kk)).div_const 2
  rw [hder.deriv]
  ring

/-- The capacitance per effective width is the mean of the tall-fin value cis and the cap-strip value czs, weighted by the sidewall width 2Hs and the top width Ws. -/
theorem capacitance_per_width_eq_weighted_mean (Hs hs Ps Ws ss es cis cs czs : ℝ) (hHs : 0 < Hs) (hhs : 0 < hs) (hPs : 0 < Ps)
    (hWs : 0 < Ws) (hss : 0 < ss) (hes : 0 < es) (ecis : cis = es * (Ps - Ws) / (2 * ss))
    (ecs : cs = es * (Ps * (Hs + hs) - Hs * Ws) / (ss * (2 * Hs + Ws)))
    (eczs : czs = es * Ps * hs / (ss * Ws)) :
    cs = (2 * Hs * cis + Ws * czs) / (2 * Hs + Ws) := by
  subst eczs ecs ecis
  field_simp
  ring

/-- At the threshold cap height hst, the capacitance of the cap strip per fin-top width equals the tall-fin value cis. -/
theorem cap_value_eq_tall_fin_value_at_threshold (Ps Ws ss es cis hst : ℝ) (hPs : 0 < Ps) (hWs : 0 < Ws) (hss : 0 < ss) (hes : 0 < es)
    (ecis : cis = es * (Ps - Ws) / (2 * ss)) (ehst : hst = Ws * (Ps - Ws) / (2 * Ps)) :
    es * Ps * hst / (ss * Ws) = cis := by
  subst ehst ecis
  field_simp

/-- The capacitance per effective width differs from its tall-fin value by cs − cis = es·Ps·(hs − hst)/(ss·(2Hs + Ws)). -/
theorem capacitance_per_width_sub_tall_fin_value (Hs hs Ps Ws ss es cis cs hst : ℝ) (hHs : 0 < Hs) (hhs : 0 < hs) (hPs : 0 < Ps)
    (hWs : 0 < Ws) (hss : 0 < ss) (hes : 0 < es) (ecis : cis = es * (Ps - Ws) / (2 * ss))
    (ecs : cs = es * (Ps * (Hs + hs) - Hs * Ws) / (ss * (2 * Hs + Ws)))
    (ehst : hst = Ws * (Ps - Ws) / (2 * Ps)) :
    cs - cis = es * Ps * (hs - hst) / (ss * (2 * Hs + Ws)) := by
  subst ehst ecs ecis
  field_simp
  ring

/-- The derivative of the capacitance per effective width with respect to the fin height is −2es·Ps·(hs − hst)/(ss·(2Hs + Ws)²). -/
theorem capacitance_per_width_deriv_fin_height (Hs hs Ps Ws ss es hst : ℝ) (hHs : 0 < Hs) (hhs : 0 < hs) (hPs : 0 < Ps) (hWs : 0 < Ws)
    (hss : 0 < ss) (hes : 0 < es) (ehst : hst = Ws * (Ps - Ws) / (2 * Ps)) :
    deriv (fun Hs ↦ es * (Ps * (Hs + hs) - Hs * Ws) / (ss * (2 * Hs + Ws))) Hs = (-2) * es * Ps * (hs - hst) / (ss * (2 * Hs + Ws) ^ 2) := by
  subst ehst
  have hder : HasDerivAt (fun Hs ↦ es * (Ps * (Hs + hs) - Hs * Ws) / (ss * (2 * Hs + Ws))) _ Hs :=
    (((((hasDerivAt_id' _).add_const hs).const_mul Ps).fun_sub ((hasDerivAt_id' _).mul_const Ws)).const_mul es).fun_div ((((hasDerivAt_id' _).const_mul 2).add_const Ws).const_mul ss) (by positivity)
  rw [hder.deriv]
  field_simp
  ring

/-- Inserting Ps·(hs − hst)/(dl·(Ps − Ws)) − Ws/2 for the fin height in the formula for the capacitance per effective width gives cis·(1 + dl), provided dl is positive and the denominators are nonzero. -/
theorem fin_height_for_given_relative_excess (hs Ps Ws ss es dl cis hst : ℝ) (hhs : 0 < hs) (hPs : 0 < Ps) (hWs : 0 < Ws)
    (hss : 0 < ss) (hes : 0 < es) (hdl : 0 < dl)
    (hne : ss * (2 * (Ps * (hs - hst) / (dl * (Ps - Ws)) - Ws / 2) + Ws) ≠ 0)
    (hne1 : dl * (Ps - Ws) ≠ 0) (ecis : cis = es * (Ps - Ws) / (2 * ss))
    (ehst : hst = Ws * (Ps - Ws) / (2 * Ps)) :
    es * (Ps * (Ps * (hs - hst) / (dl * (Ps - Ws)) - Ws / 2 + hs) - (Ps * (hs - hst) / (dl * (Ps - Ws)) - Ws / 2) * Ws) / (ss * (2 * (Ps * (hs - hst) / (dl * (Ps - Ws)) - Ws / 2) + Ws)) = cis * (1 + dl) := by
  subst ehst ecis
  grind

/-- The gate-to-wall capacitance of one fin, cs·(2Hs + Ws), has derivative es·(Ps − Ws)/ss with respect to the fin height. -/
theorem capacitance_per_fin_deriv_fin_height (Hs hs Ps Ws ss es : ℝ) (hHs : 0 < Hs) (hhs : 0 < hs) (hPs : 0 < Ps) (hWs : 0 < Ws)
    (hss : 0 < ss) (hes : 0 < es) :
    deriv (fun Hs ↦ es * (Ps * (Hs + hs) - Hs * Ws) / (ss * (2 * Hs + Ws)) * (2 * Hs + Ws)) Hs = es * (Ps - Ws) / ss := by
  have hder : HasDerivAt (fun Hs ↦ es * (Ps * (Hs + hs) - Hs * Ws) / (ss * (2 * Hs + Ws)) * (2 * Hs + Ws)) _ Hs :=
    ((((((hasDerivAt_id' _).add_const hs).const_mul Ps).fun_sub ((hasDerivAt_id' _).mul_const Ws)).const_mul es).fun_div ((((hasDerivAt_id' _).const_mul 2).add_const Ws).const_mul ss) (by positivity)).fun_mul (((hasDerivAt_id' _).const_mul 2).add_const Ws)
  rw [hder.deriv]
  field_simp
  ring

/-- The derivative of the capacitance per effective width with respect to the pitch is es·(Hs + hs)/(ss·(2Hs + Ws)), which does not depend on the pitch. -/
theorem capacitance_per_width_deriv_pitch (Hs hs Ps Ws ss es : ℝ) (hHs : 0 < Hs) (hhs : 0 < hs) (hPs : 0 < Ps) (hWs : 0 < Ws)
    (hss : 0 < ss) (hes : 0 < es) :
    deriv (fun Ps ↦ es * (Ps * (Hs + hs) - Hs * Ws) / (ss * (2 * Hs + Ws))) Ps = es * (Hs + hs) / (ss * (2 * Hs + Ws)) := by
  have hder : HasDerivAt (fun Ps ↦ es * (Ps * (Hs + hs) - Hs * Ws) / (ss * (2 * Hs + Ws))) _ Ps :=
    ((((hasDerivAt_id' _).mul_const (Hs + hs)).sub_const (Hs * Ws)).const_mul es).div_const (ss * (2 * Hs + Ws))
  rw [hder.deriv]
  ring

/-- The capacitance per effective width equals the slope es·(Hs + hs)/(ss·(2Hs + Ws)) times Ps − P₀, where the pitch intercept is P₀ = Hs·Ws/(Hs + hs). -/
theorem capacitance_per_width_linear_in_pitch (Hs hs Ps Ws ss es cs : ℝ) (hHs : 0 < Hs) (hhs : 0 < hs) (hPs : 0 < Ps) (hWs : 0 < Ws)
    (hss : 0 < ss) (hes : 0 < es)
    (ecs : cs = es * (Ps * (Hs + hs) - Hs * Ws) / (ss * (2 * Hs + Ws))) :
    cs = es * (Hs + hs) / (ss * (2 * Hs + Ws)) * (Ps - Hs * Ws / (Hs + hs)) := by
  subst ecs
  field_simp

/-- The logarithmic slope (Ps/cs)·∂cs/∂Ps equals Ps/(Ps − P₀) with P₀ = Hs·Ws/(Hs + hs), provided cs and Ps − P₀ are nonzero. -/
theorem capacitance_per_width_log_slope_in_pitch (Hs hs Ps Ws ss es cs : ℝ) (hHs : 0 < Hs) (hhs : 0 < hs) (hPs : 0 < Ps) (hWs : 0 < Ws)
    (hss : 0 < ss) (hes : 0 < es) (hne : cs ≠ 0) (hne1 : Ps - Hs * Ws / (Hs + hs) ≠ 0)
    (ecs : cs = es * (Ps * (Hs + hs) - Hs * Ws) / (ss * (2 * Hs + Ws))) :
    Ps * deriv (fun Ps ↦ es * (Ps * (Hs + hs) - Hs * Ws) / (ss * (2 * Hs + Ws))) Ps / cs = Ps / (Ps - Hs * Ws / (Hs + hs)) := by
  subst ecs
  have hder : HasDerivAt (fun Ps ↦ es * (Ps * (Hs + hs) - Hs * Ws) / (ss * (2 * Hs + Ws))) _ Ps :=
    ((((hasDerivAt_id' _).mul_const (Hs + hs)).sub_const (Hs * Ws)).const_mul es).div_const (ss * (2 * Hs + Ws))
  rw [hder.deriv]
  field_simp

/-- For a cap strip of permittivity ec and height (es/ec)·hst, the summed plate capacitance of the gap between fins and the cap strip, per effective width, equals cis at every fin height. -/
theorem threshold_cap_height_with_separate_cap_permittivity (Hs Ps Ws ss es ec cis hst : ℝ) (hHs : 0 < Hs) (hPs : 0 < Ps) (hWs : 0 < Ws)
    (hss : 0 < ss) (hes : 0 < es) (hec : 0 < ec) (ecis : cis = es * (Ps - Ws) / (2 * ss))
    (ehst : hst = Ws * (Ps - Ws) / (2 * Ps)) :
    (es * (Ps - Ws) * Hs + ec * Ps * (es * hst / ec)) / (ss * (2 * Hs + Ws)) = cis := by
  subst ehst ecis
  field_simp

end FinHeightAndPitchLawFor
